import Mathlib

/-!
# Humidity rise of a cavity behind a weakly sorbing polymer seal

A cavity of volume Vs holds well-mixed ideal water vapour at constant temperature. It is closed by a polymer seal of area As and length Ls, in which water obeys Fick's law with diffusivity Ds and Henry's law with solubility Ss (moles per volume and pressure). RTs is the molar gas constant times the temperature, and ts is the time since a step in ambient humidity. All are positive.

The ratio of the water storage capacity of the seal to that of the cavity is κ = As·Ls·Ss·RTs/Vs. For weak sorption (κ ≪ 1), the pressure profile in the seal is taken to be linear. The inflow is then As·Ds·Ss/Ls times the ambient minus the cavity partial pressure, and the time constant is τ₀ = Ls²/(Ds·κ). The change in cavity pressure is expressed as a fraction of the step.
-/

open Real

namespace HumidityRiseOfACavityBehind

/-- The time constant τ₀, the diffusion time Ls²/Ds divided by the capacity ratio κ, equals Vs·Ls/(As·Ds·Ss·RTs). -/
theorem weak_sorption_time_constant_eq (As Ls Ds Ss RTs Vs : ℝ) (hAs : 0 < As) (hLs : 0 < Ls) (hDs : 0 < Ds) (hSs : 0 < Ss)
    (hRTs : 0 < RTs) (hVs : 0 < Vs) :
    Ls ^ 2 / (Ds * (As * Ls * Ss * RTs / Vs)) = Vs * Ls / (As * Ds * Ss * RTs) := by
  field_simp

/-- If the cavity pressure has completed the fraction 1 − exp(−ts/τ₀) of the step, with τ₀ = Vs·Ls/(As·Ds·Ss·RTs), then Vs/RTs times the time derivative of this fraction equals As·Ds·Ss·exp(−ts/τ₀)/Ls. That is, water accumulates in the cavity at the rate of inflow for a linear pressure profile in the seal. -/
theorem exponential_rise_satisfies_cavity_balance (As Ls Ds Ss RTs Vs ts : ℝ) (hAs : 0 < As) (hLs : 0 < Ls) (hDs : 0 < Ds) (hSs : 0 < Ss)
    (hRTs : 0 < RTs) (hVs : 0 < Vs) (hts : 0 < ts) :
    Vs / RTs * deriv (fun ts ↦ 1 - exp ((-ts) * As * Ds * Ss * RTs / (Vs * Ls))) ts = As * Ds * Ss * exp ((-ts) * As * Ds * Ss * RTs / (Vs * Ls)) / Ls := by
  have hder : HasDerivAt (fun ts ↦ 1 - exp ((-ts) * As * Ds * Ss * RTs / (Vs * Ls))) _ ts :=
    ((((((hasDerivAt_id' _).fun_neg.mul_const As).mul_const Ds).mul_const Ss).mul_const RTs).div_const (Vs * Ls)).exp.const_sub 1
  rw [hder.deriv]
  field_simp

end HumidityRiseOfACavityBehind
